import Mathlib

/-!
# Size effect on electronic heat conduction in metal films

Electrons carry heat along a metal film, parallel to its two walls. They are degenerate, with spherical energy surfaces, a relaxation time and elastic bulk scattering. A wall returns each electron at unchanged energy: a fraction p specularly, the rest in directions that keep no memory of the arrival. Between walls an electron crosses the film on a straight chord, and specular reflection leads to another chord of the same length.

Let h be the deviation of the electron distribution from equilibrium, divided by its bulk value. On a chord, h = 1 − C·exp(−s/l), where s is the distance travelled since the last wall, l the mean free path and C a constant. Cw is the value of C set by the walls, and x is the chord length divided by l. The variable t is the electron's speed divided by the magnitude of its velocity component normal to the film.
-/

open Real

namespace SizeEffectOnElectronicHeatConduction

/-- The profile h = 1 − C·exp(−s/l) satisfies the Boltzmann equation along a chord, l·dh/ds + h = 1. -/
theorem chord_profile_satisfies_boltzmann_equation (s l C : ℝ) (hs : 0 < s) (hl : 0 < l) (hC : 0 < C) :
    l * deriv (fun s ↦ 1 - C * exp ((-s) / l)) s + 1 - C * exp ((-s) / l) = 1 := by
  have hder : HasDerivAt (fun s ↦ 1 - C * exp ((-s) / l)) _ s :=
    (((hasDerivAt_id' _).fun_neg.div_const l).exp.const_mul C).const_sub 1
  rw [hder.deriv]
  field_simp
  ring

/-- With Cw = (1 − p)/(1 − p·exp(−x)), the value of h at the start of a chord is p times its value at the end. -/
theorem wall_constant_satisfies_reflection_condition (x p Cw : ℝ) (hx : 0 < x) (hp : 0 < p) (hne : 1 - p * exp (-x) ≠ 0)
    (eCw : Cw = (1 - p) / (1 - p * exp (-x))) :
    1 - Cw = p * (1 - Cw * exp (-x)) := by
  subst eCw
  field_simp
  ring

/-- The angular weight u − u³ of the film average, taken at u = 1/t and multiplied by the factor 1/t² from the change of variable, equals 1/t³ − 1/t⁵. -/
theorem film_weight_in_inverse_direction_cosine (t : ℝ) (ht : 0 < t) :
    (1 / t - (1 / t) ^ 3) * (1 / t) ^ 2 = 1 / t ^ 3 - 1 / t ^ 5 := by
  ring

end SizeEffectOnElectronicHeatConduction
